import Mathlib

/-!
# Hall's adsorption law for solute segregation on a growing crystal facet

A crystal facet, such as germanium (111) in an antimony-containing melt, grows at normal rate vS by identical layers of height hS. Each layer is exposed for the time hS/vS. Temperature and melt concentration at the interface are constant. A distribution coefficient is the solute concentration in the solid divided by that in the melt at the interface.

A new layer starts with the adsorption coefficient kA. By first-order exchange with the melt, it relaxes with time constant tauS towards the bulk equilibrium coefficient kE. At time t after the layer is laid, its coefficient is kap = kE + (kA − kE)·exp(−t/tauS). Burial under the next layer freezes this value, giving the facet coefficient kfS = kE + (kA − kE)·exp(−hS/(vS·tauS)), Hall's adsorption law. The theorems take these two expressions as given, with kE, kA, tauS, t, hS and vS positive.
-/

open Real

namespace HallSAdsorptionLawForSolute

/-- The exposed layer's coefficient kap = kE + (kA − kE)·exp(−t/tauS) satisfies the relaxation equation d(kap)/dt = −(kap − kE)/tauS at every time t > 0. -/
theorem layer_coefficient_satisfies_relaxation_equation (kE kA tauS t kap : ℝ) (hkE : 0 < kE) (hkA : 0 < kA) (htauS : 0 < tauS) (ht : 0 < t)
    (ekap : kap = kE + (kA - kE) * exp ((-t) / tauS)) :
    deriv (fun t ↦ kE + (kA - kE) * exp ((-t) / tauS)) t = (-(kap - kE)) / tauS := by
  subst ekap
  have hder : HasDerivAt (fun t ↦ kE + (kA - kE) * exp ((-t) / tauS)) _ t :=
    (((hasDerivAt_id' _).fun_neg.div_const tauS).exp.const_mul (kA - kE)).const_add kE
  rw [hder.deriv]
  ring

/-- For a nonzero facet coefficient kfS given by Hall's law, with kE, kA, hS and tauS held fixed, the relative sensitivity to the growth rate, (vS/kfS)·d(kfS)/d(vS), equals (1 − kE/kfS)·hS/(tauS·vS). -/
theorem relative_sensitivity_of_facet_coefficient_to_growth_rate (kE kA hS tauS vS kfS : ℝ) (hkE : 0 < kE) (hkA : 0 < kA) (hhS : 0 < hS)
    (htauS : 0 < tauS) (hvS : 0 < vS) (hne : kfS ≠ 0)
    (ekfS : kfS = kE + (kA - kE) * exp ((-hS) / (vS * tauS))) :
    vS * deriv (fun vS ↦ kE + (kA - kE) * exp ((-hS) / (vS * tauS))) vS / kfS = (1 - kE / kfS) * hS / (tauS * vS) := by
  subst ekfS
  have hder : HasDerivAt (fun vS ↦ kE + (kA - kE) * exp ((-hS) / (vS * tauS))) _ vS :=
    (((hasDerivAt_const _ (-hS)).fun_div ((hasDerivAt_id' _).mul_const tauS) (by positivity)).exp.const_mul (kA - kE)).const_add kE
  rw [hder.deriv]
  grind

end HallSAdsorptionLawForSolute
